import Mathlib

/-!
# Steps toward the Temkin isotherm from a uniform spread of Langmuir sites

An ideal gas (pressure pp, molecular mass ms, chemical potential chem) adsorbs without dissociation on independent sites, each holding at most one molecule. Sites differ only in binding energy en, spread uniformly from ea to ea + w. A site's Langmuir constant is b₀·exp(en/kt), where kt is Boltzmann's constant times temperature; ba and bb are its values at ea and ea + w, and x = b₀·pp. The coverage follows the full Temkin isotherm (kt/w)·ln[(1 + bb·pp)/(1 + ba·pp)].

Kinetically, ka and kd are a site's filling and emptying rates, t is time, f0 the initial occupation probability, and sg the sticking probability times the capture area. Statistically, qq is a bound molecule's partition function, zz a free molecule's internal partition function, and hp Planck's constant; an occupied site has weight qq·exp((chem + en)/kt), an empty one weight 1.
-/

open Real

namespace StepsTowardTheTemkinIsothermFrom

/-- The occupation probability f(t) = F + (f0 − F)·exp(−(ka + kd)·t), with F = ka/(ka + kd), satisfies the rate equation df/dt = ka·(1 − f) − kd·f. -/
theorem exponential_relaxation_solves_site_rate_equation (t ka kd f0 : ℝ) (ht : 0 < t) (hka : 0 < ka) (hkd : 0 < kd) (hf0 : 0 < f0) :
    deriv (fun t ↦ ka / (ka + kd) + (f0 - ka / (ka + kd)) * exp ((-(ka + kd)) * t)) t = ka * (1 - (ka / (ka + kd) + (f0 - ka / (ka + kd)) * exp ((-(ka + kd)) * t))) - kd * (ka / (ka + kd) + (f0 - ka / (ka + kd)) * exp ((-(ka + kd)) * t)) := by
  have hder : HasDerivAt (fun t ↦ ka / (ka + kd) + (f0 - ka / (ka + kd)) * exp ((-(ka + kd)) * t)) _ t :=
    (((hasDerivAt_id' _).const_mul (-(ka + kd))).exp.const_mul (f0 - ka / (ka + kd))).const_add (ka / (ka + kd))
  rw [hder.deriv]
  field_simp
  ring

/-- The stationary occupation ka/(ka + kd) of a site equals the Langmuir form y/(1 + y), where y = ka/kd is the ratio of the filling rate to the emptying rate. -/
theorem stationary_occupation_has_langmuir_form (ka kd : ℝ) (hka : 0 < ka) (hkd : 0 < kd) :
    ka / (ka + kd) = ka / kd / (1 + ka / kd) := by
  field_simp
  ring

/-- The derivative of kt·ln(1 + x·exp(en/kt)) with respect to the binding energy en is the Langmuir occupation x·exp(en/kt)/(1 + x·exp(en/kt)) of a site with that energy. -/
theorem langmuir_occupation_has_logarithmic_antiderivative_in_energy (kt x en : ℝ) (hkt : 0 < kt) (hx : 0 < x) (hen : 0 < en) :
    deriv (fun en ↦ kt * log (1 + x * exp (en / kt))) en = x * exp (en / kt) / (1 + x * exp (en / kt)) := by
  have hder : HasDerivAt (fun en ↦ kt * log (1 + x * exp (en / kt))) _ en :=
    (((((hasDerivAt_id' _).div_const kt).exp.const_mul x).const_add 1).log (by positivity)).const_mul kt
  rw [hder.deriv]
  field_simp

/-- With the Temkin coverage written in terms of the statistical weights of the strongest and weakest sites, its derivative with respect to the chemical potential is the occupation of the strongest sites minus that of the weakest, divided by the energy spread w. -/
theorem temkin_coverage_derivative_in_chemical_potential (kt ea w qq chem : ℝ) (hkt : 0 < kt) (hea : 0 < ea) (hw : 0 < w) (hqq : 0 < qq) :
    deriv (fun chem ↦ kt / w * log ((1 + qq * exp ((chem + ea + w) / kt)) / (1 + qq * exp ((chem + ea) / kt)))) chem = (qq * exp ((chem + ea + w) / kt) / (1 + qq * exp ((chem + ea + w) / kt)) - qq * exp ((chem + ea) / kt) / (1 + qq * exp ((chem + ea) / kt))) / w := by
  have hder : HasDerivAt (fun chem ↦ kt / w * log ((1 + qq * exp ((chem + ea + w) / kt)) / (1 + qq * exp ((chem + ea) / kt)))) _ chem :=
    ((((((((hasDerivAt_id' _).add_const ea).add_const w).div_const kt).exp.const_mul qq).const_add 1).fun_div (((((hasDerivAt_id' _).add_const ea).div_const kt).exp.const_mul qq).const_add 1) (by positivity)).log (by positivity)).const_mul (kt / w)
  rw [hder.deriv]
  field_simp

/-- The pressure times the pressure derivative of ln[(1 + bb·pp)/(1 + ba·pp)], the Temkin coverage without its factor kt/w, equals (bb − ba)·pp/[(1 + ba·pp)(1 + bb·pp)]. -/
theorem temkin_logarithm_slope_in_log_pressure (pp ba bb : ℝ) (hpp : 0 < pp) (hba : 0 < ba) (hbb : 0 < bb) :
    pp * deriv (fun pp ↦ log ((1 + bb * pp) / (1 + ba * pp))) pp = (bb - ba) * pp / ((1 + ba * pp) * (1 + bb * pp)) := by
  have hder : HasDerivAt (fun pp ↦ log ((1 + bb * pp) / (1 + ba * pp))) _ pp :=
    ((((hasDerivAt_id' _).const_mul bb).const_add 1).fun_div (((hasDerivAt_id' _).const_mul ba).const_add 1) (by positivity)).log (by positivity)
  rw [hder.deriv]
  field_simp
  ring

/-- If the Arrhenius prefactor of the emptying rate is ν = (kt/hp)·(sg/Λ²)·(zz/qq), with thermal wavelength Λ = hp/√(2π·ms·kt), then the kinetic expression sg/(ν·√(2π·ms·kt)) for b₀ equals the statistical expression qq·Λ³/(zz·kt). -/
theorem detailed_balance_makes_kinetic_and_statistical_prefactors_equal (ms kt hp zz qq sg : ℝ) (hms : 0 < ms) (hkt : 0 < kt) (hhp : 0 < hp) (hzz : 0 < zz)
    (hqq : 0 < qq) (hsg : 0 < sg) :
    sg / (kt / hp * (sg / (hp / √(2 * π * ms * kt)) ^ 2) * (zz / qq) * √(2 * π * ms * kt)) = qq * (hp / √(2 * π * ms * kt)) ^ 3 / (zz * kt) := by
  field_simp

end StepsTowardTheTemkinIsothermFrom
